import Mathlib

/-!
# Zone-boundary magnons of the half-filled square-lattice Hubbard model

Consider magnons of the half-filled square-lattice Hubbard model (nearest-neighbour hopping amplitude −ts, on-site repulsion Us) at zero temperature, assuming Néel order. The magnetic zone boundary is q = (π − kap, kap), with unit lattice constant.

Linear spin-wave theory uses first-, second- and third-neighbour exchanges J₁ (j1), J₂, J₃ and ring exchange Jc; ws = ts⁴/Us³.

In Hartree–Fock theory, spin-up electrons feel the potential −dl on sublattice A and +dl on B. At wave vector k, ep = −2ts(cos kx + cos ky) is the hopping matrix element, ±xis are the band energies, and uu, vv are the spin-up valence amplitudes on A, B. Further, x = ep²/dl², y is x at k + q, lam is an expansion parameter multiplying x, and ⟨…⟩ averages over k. EDel is the boundary magnon energy in the random-phase approximation through order ts⁴/dl³.
-/

open Real

namespace ZoneBoundaryMagnonsOfTheHalf

/-- With the fourth-order couplings J₁ = 4ts²/Us − 24ws, J₃ = 4ws and Jc = 80ws, the margin J₁ − Jc/2 − 4J₃ of the sufficient condition for spin-wave stability of the Néel state equals 4ts²(Us² − 20ts²)/Us³. -/
theorem neel_stability_margin_in_hubbard_parameters (ts Us ws : ℝ) (hts : 0 < ts) (hUs : 0 < Us) (ews : ws = ts ^ 4 / Us ^ 3) :
    4 * ts ^ 2 / Us - 24 * ws - 80 * ws / 2 - 4 * 4 * ws = 4 * ts ^ 2 * (Us ^ 2 - 20 * ts ^ 2) / Us ^ 3 := by
  subst ews
  field_simp
  ring

/-- For J₂ = J₃ = Jc = 0, the coefficient of the boson number term in the linear spin-wave Hamiltonian equals 2·j1 at every point (π − kap, kap) of the zone boundary. -/
theorem nearest_neighbour_boundary_coefficient_is_constant (kap j1 : ℝ) (hj1 : 0 < j1) :
    2 * (j1 - 0 / 2) - 2 * (0 - 0 / 4) * (1 - cos (π - kap) * cos kap) - 0 * (2 - cos (2 * (π - kap)) - cos (2 * kap)) = 2 * j1 := by
  ring

/-- If xis = √(ep² + dl²), uu = √((1 + dl/xis)/2) and vv = −ep/(2·xis·uu), then the weight of the spin-up valence state on sublattice B is vv² = (1 − dl/xis)/2. -/
theorem valence_minority_amplitude_squared (ep dl xis uu vv : ℝ) (hdl : 0 < dl) (hne : xis ≠ 0) (hne1 : 2 * xis * uu ≠ 0)
    (exis : xis = √(ep ^ 2 + dl ^ 2)) (euu : uu = √((1 + dl / xis) / 2))
    (evv : vv = (-ep) / (2 * xis * uu)) :
    vv ^ 2 = (1 - dl / xis) / 2 := by
  subst evv euu exis
  grind

/-- At q = 0 and zero energy, the contribution of one wave vector k to χ_AA − χ_AB, the same-sublattice minus the opposite-sublattice transverse spin response, equals 1/(2·xis). This is the integrand of the gap equation 1/Us = ⟨1/(2·xis)⟩. -/
theorem static_response_integrand_equals_gap_integrand (ep dl xis uu vv : ℝ) (hdl : 0 < dl) (hne : xis ≠ 0) (hne1 : 2 * xis * uu ≠ 0)
    (hne2 : 2 * xis ≠ 0) (hne3 : 4 * xis ^ 2 ≠ 0) (exis : xis = √(ep ^ 2 + dl ^ 2))
    (euu : uu = √((1 + dl / xis) / 2)) (evv : vv = (-ep) / (2 * xis * uu)) :
    (uu ^ 4 + vv ^ 4) / (2 * xis) + ep ^ 2 / (4 * xis ^ 2) * (2 / (2 * xis)) = 1 / (2 * xis) := by
  subst evv euu exis
  grind

/-- The derivative of 1/√(1 + lam·x) with respect to lam at lam = 0 is −x/2. This is the first-order term in x of dl/xis = 1/√(1 + x). -/
theorem gap_integrand_first_order_term (x : ℝ) (hx : 0 < x) (hne : √(1 + 0 * x) ≠ 0) :
    deriv (fun lam ↦ 1 / √(1 + lam * x)) 0 = (-x) / 2 := by
  have hder : HasDerivAt (fun lam ↦ 1 / √(1 + lam * x)) _ 0 :=
    (hasDerivAt_const _ 1).fun_div ((((hasDerivAt_id' _).mul_const x).const_add 1).sqrt (by positivity)) (by positivity)
  rw [hder.deriv]
  simp
  ring

/-- Inserting the values ⟨x⟩ = 4ts²/dl², ⟨x²⟩ = 36ts⁴/dl⁴ and ⟨xy⟩ = (4 + 8 sin²(kap))ts⁴/dl⁴ into the expanded magnon energy 2dl·[⟨x⟩/2 + ⟨x⟩²/2 − 3(⟨x²⟩ + ⟨xy⟩)/8] gives EDel = 4ts²/dl − (14 + 6 sin²(kap))ts⁴/dl³. -/
theorem boundary_magnon_energy_from_band_averages (kap ts dl EDel : ℝ) (hts : 0 < ts) (hdl : 0 < dl)
    (eEDel : EDel = 4 * ts ^ 2 / dl - (14 + 6 * (sin kap) ^ 2) * ts ^ 4 / dl ^ 3) :
    2 * dl * (4 * ts ^ 2 / dl ^ 2 / 2 + (4 * ts ^ 2 / dl ^ 2) ^ 2 / 2 - 3 * (36 + 4 + 8 * (sin kap) ^ 2) * ts ^ 4 / (8 * dl ^ 4)) = EDel := by
  subst eEDel
  field_simp
  ring

end ZoneBoundaryMagnonsOfTheHalf
